import Mathlib

/-!
# Roots pump stages: linear flow equation, compression and stage order

An ideal gas at one reference temperature flows steadily through Roots pump stages. In one stage, the rotors carry the volume dd per unit time forward, filled at the inlet pressure pin, and the volume ee per unit time backward, filled at the outlet pressure pout. The gaps have the conductance cc, and flow is the net throughput (pressure times volume per unit time). dd, ee and cc do not depend on pressure.

For two linear stages in series before a backing pump, s1 and s2 are the stage speeds at zero outlet pressure, k1 and k2 the stages' zero-flow compressions (outlet over inlet pressure), and s3 is the speed of the backing pump. The reciprocal speed at the cascade inlet is z in the original order and zswap with the two stages exchanged, their constants kept. Both are taken from the series law for pump speeds.
-/

open Real

namespace RootsPumpStagesLinearFlowEquation

/-- The net throughput from the balance of rotor and gap flows equals the speed dd + cc times the difference between the inlet pressure and the outlet pressure divided by the compression (dd + cc)/(ee + cc). -/
theorem roots_throughput_eq_linear_stage_form (dd ee cc pin pout flow : ℝ) (hdd : 0 < dd) (hee : 0 < ee) (hcc : 0 < cc)
    (hpin : 0 < pin) (hpout : 0 < pout)
    (eflow : flow = dd * pin - ee * pout - cc * (pout - pin)) :
    flow = (dd + cc) * (pin - pout * (ee + cc) / (dd + cc)) := by
  subst eflow
  field_simp
  ring

/-- The derivative of the zero-flow compression (dd + cc)/(ee + cc) with respect to the gap conductance cc is (ee - dd)/(ee + cc)². -/
theorem deriv_compression_wrt_gap_conductance (dd ee cc : ℝ) (hdd : 0 < dd) (hee : 0 < ee) (hcc : 0 < cc) :
    deriv (fun cc ↦ (dd + cc) / (ee + cc)) cc = (ee - dd) / (ee + cc) ^ 2 := by
  have hder : HasDerivAt (fun cc ↦ (dd + cc) / (ee + cc)) _ cc :=
    ((hasDerivAt_id' _).const_add dd).fun_div ((hasDerivAt_id' _).const_add ee) (by positivity)
  rw [hder.deriv]
  ring

/-- Exchanging the two stages changes the reciprocal inlet speed by s1(1 - 1/k1) - s2(1 - 1/k2), divided by s1 s2. -/
theorem reciprocal_speed_change_on_stage_exchange (s1 s2 s3 k1 k2 z zswap : ℝ) (hs1 : 0 < s1) (hs2 : 0 < s2) (hs3 : 0 < s3) (hk1 : 0 < k1)
    (hk2 : 0 < k2) (ez : z = 1 / s1 + 1 / (k1 * s2) + 1 / (k1 * k2 * s3))
    (ezswap : zswap = 1 / s2 + 1 / (k2 * s1) + 1 / (k1 * k2 * s3)) :
    zswap - z = (s1 * (1 - 1 / k1) - s2 * (1 - 1 / k2)) / (s1 * s2) := by
  subst ezswap ez
  field_simp
  ring

end RootsPumpStagesLinearFlowEquation
